import Mathlib

/-!
# Phonon shift and broadening of a zero-phonon line in the Debye model

An ion sits in a crystal of Nn atoms with mean mass m, whose vibrations are Debye modes with sound speed v and cutoff angular frequency wD. At angular frequency w, rho is the number of modes per unit angular frequency, and s2 is the square of the coefficient s with which one mode enters the strain ε = Σ s(b + b†). hb is the reduced Planck constant.

The excited level of the line carries the extra energy kap·ε² relative to the ground level, with kap taken positive. Bs = 9·kap·hb·wD/(m·v²) is the energy scale of the resulting thermal shift. The coupling c1·ε connects the excited level to a nearby higher level. Widths are full widths at half maximum, in energy, and n is the Bose occupation of a mode.
-/

open Real

namespace PhononShiftAndBroadeningOfA

/-- In the thermal line shift to first order in kap, the factor multiplying n per unit angular frequency is Bs·w³/wD⁴. -/
theorem thermal_shift_weight_eq_cubic_in_frequency (w wD kap m v Nn hb Bs rho s2 : ℝ) (hw : 0 < w) (hwD : 0 < wD) (hkap : 0 < kap)
    (hm : 0 < m) (hv : 0 < v) (hNn : 0 < Nn) (hhb : 0 < hb)
    (eBs : Bs = 9 * kap * hb * wD / (m * v ^ 2)) (erho : rho = 9 * Nn * w ^ 2 / wD ^ 3)
    (es2 : s2 = hb * w / (2 * Nn * m * v ^ 2)) :
    2 * kap * s2 * rho = Bs * w ^ 3 / wD ^ 4 := by
  subst es2 erho eBs
  field_simp

/-- In the Raman width to second order in kap, the factor multiplying n(n + 1) per unit angular frequency is 2π·Bs²/(hb·wD) times w⁶/wD⁷. -/
theorem raman_width_weight_eq_sixth_power_of_frequency (w wD kap m v Nn hb Bs rho s2 : ℝ) (hw : 0 < w) (hwD : 0 < wD) (hkap : 0 < kap)
    (hm : 0 < m) (hv : 0 < v) (hNn : 0 < Nn) (hhb : 0 < hb)
    (eBs : Bs = 9 * kap * hb * wD / (m * v ^ 2)) (erho : rho = 9 * Nn * w ^ 2 / wD ^ 3)
    (es2 : s2 = hb * w / (2 * Nn * m * v ^ 2)) :
    8 * π * kap ^ 2 / hb * (s2 * rho) ^ 2 = 2 * π * Bs ^ 2 / (hb * wD) * w ^ 6 / wD ^ 7 := by
  subst es2 erho eBs
  field_simp
  ring

/-- In the golden-rule width from absorbing one phonon of angular frequency w, the factor multiplying n is 9π·c1²/(m·v²) times (w/wD)³. -/
theorem one_phonon_width_factor_eq_cubic_in_frequency (w wD m v Nn hb c1 rho s2 : ℝ) (hw : 0 < w) (hwD : 0 < wD) (hm : 0 < m) (hv : 0 < v)
    (hNn : 0 < Nn) (hhb : 0 < hb) (hc1 : 0 < c1) (erho : rho = 9 * Nn * w ^ 2 / wD ^ 3)
    (es2 : s2 = hb * w / (2 * Nn * m * v ^ 2)) :
    2 * π * c1 ^ 2 / hb * s2 * rho = 9 * π * c1 ^ 2 / (m * v ^ 2) * (w / wD) ^ 3 := by
  subst es2 erho
  field_simp

end PhononShiftAndBroadeningOfA
